import Mathlib

/-!
# Trap response of an insulated-gate heterostructure

An insulator and a barrier layer separate a gate from a two-dimensional electron gas. Traps at the insulator/barrier interface exchange electrons with this channel alone. The response is linear, without gate leakage or series resistance.

Per area, Cd, Cb and Ci are the capacitances of insulator, barrier and traps, CL and CH the measured low- and high-frequency capacitances, and dC the amplitude of the trap relaxation in the measured capacitance. The trap time constant is tau at fixed interface potential and taum at fixed gate voltage.

At time t after a small gate voltage step v0 from a steady state, sig is the change of trapped charge per area and ui the change of interface potential relative to the channel.

q1 is the peak of G/ω divided by its ceiling Cd²/(2(Cd + Cb)), with G the measured conductance per area and ω the angular frequency; Ci = (Cd + Cb)·q1/(1 − q1).
-/

open Real

namespace TrapResponseOfAnInsulatedGate

/-- The difference between the low- and high-frequency capacitances, CL − CH, equals the relaxation amplitude dC = Cd²·Ci/((Cd + Cb)(Cd + Cb + Ci)). -/
theorem low_minus_high_frequency_capacitance (Cd Cb Ci CH CL dC : ℝ) (hCd : 0 < Cd) (hCb : 0 < Cb) (hCi : 0 < Ci)
    (eCH : CH = Cd * Cb / (Cd + Cb)) (eCL : CL = Cd * (Cb + Ci) / (Cd + Cb + Ci))
    (edC : dC = Cd ^ 2 * Ci / ((Cd + Cb) * (Cd + Cb + Ci))) :
    CL - CH = dC := by
  subst edC eCL eCH
  field_simp
  ring

/-- After a gate voltage step, the exponential change of trapped charge with time constant taum satisfies the linearised trap kinetics: tau times its time derivative equals −sig − Ci·ui. -/
theorem trapped_charge_satisfies_kinetic_equation (Cd Cb Ci tau t v0 taum sig ui : ℝ) (hCd : 0 < Cd) (hCb : 0 < Cb) (hCi : 0 < Ci)
    (htau : 0 < tau) (ht : 0 < t) (hv0 : 0 < v0)
    (etaum : taum = tau * (Cd + Cb) / (Cd + Cb + Ci))
    (esig : sig = (-Ci) * Cd * v0 / (Cd + Cb + Ci) * (1 - exp ((-t) / taum)))
    (eui : ui = (Cd * v0 + sig) / (Cd + Cb)) :
    tau * deriv (fun t ↦ (-Ci) * Cd * v0 / (Cd + Cb + Ci) * (1 - exp ((-t) / (tau * (Cd + Cb) / (Cd + Cb + Ci))))) t = (-sig) - Ci * ui := by
  subst eui esig etaum
  have hder : HasDerivAt (fun t ↦ (-Ci) * Cd * v0 / (Cd + Cb + Ci) * (1 - exp ((-t) / (tau * (Cd + Cb) / (Cd + Cb + Ci))))) _ t :=
    (((hasDerivAt_id' _).fun_neg.div_const (tau * (Cd + Cb) / (Cd + Cb + Ci))).exp.const_sub 1).const_mul ((-Ci) * Cd * v0 / (Cd + Cb + Ci))
  rw [hder.deriv]
  field_simp
  ring

/-- With the exponential change of trapped charge, the change of gate charge per area since before the step, Cd·(v0 − ui), equals v0·(CH + dC·(1 − exp(−t/taum))). -/
theorem gate_charge_change_after_voltage_step (Cd Cb Ci tau t v0 CH dC taum sig ui : ℝ) (hCd : 0 < Cd) (hCb : 0 < Cb) (hCi : 0 < Ci)
    (htau : 0 < tau) (ht : 0 < t) (hv0 : 0 < v0) (eCH : CH = Cd * Cb / (Cd + Cb))
    (edC : dC = Cd ^ 2 * Ci / ((Cd + Cb) * (Cd + Cb + Ci)))
    (etaum : taum = tau * (Cd + Cb) / (Cd + Cb + Ci))
    (esig : sig = (-Ci) * Cd * v0 / (Cd + Cb + Ci) * (1 - exp ((-t) / taum)))
    (eui : ui = (Cd * v0 + sig) / (Cd + Cb)) :
    Cd * (v0 - ui) = v0 * (CH + dC * (1 - exp ((-t) / taum))) := by
  subst eui esig etaum edC eCH
  field_simp
  ring

/-- The derivative of ln(q1/(1 − q1)) with respect to q1, multiplied by q1, is 1/(1 − q1). This is the factor between a small relative change of the peak and that of the trap capacitance inferred from it at fixed Cd and Cb. -/
theorem relative_sensitivity_of_trap_capacitance_to_peak (q1 : ℝ) (hq1 : 0 < q1) (hne : 1 - q1 ≠ 0) :
    q1 * deriv (fun q1 ↦ log (q1 / (1 - q1))) q1 = 1 / (1 - q1) := by
  have hder : HasDerivAt (fun q1 ↦ log (q1 / (1 - q1))) _ q1 :=
    ((hasDerivAt_id' _).fun_div ((hasDerivAt_id' _).const_sub 1) hne).log (by positivity)
  rw [hder.deriv]
  field_simp
  ring

end TrapResponseOfAnInsulatedGate
